import Mathlib

/-!
# Lot, wafer and site variances of junction depth in a staggered sampling plan

Boron junction depth is measured in n lots, at two sites on one wafer (depths y1, y2) and at one site on a second wafer (depth y3). Each depth is a common mean plus independent normal lot, wafer and site effects with mean zero and variances vL, vW and vE; the site effect includes the measurement error. The lot mean is (y1 + y2 + y3)/3, the wafer difference is (y1 + y2)/2 − y3, and the site difference is y1 − y2. As and Bs are the expected mean squares for lots and wafers; the one for sites is vE. The lot variance is estimated by equating the mean squares to their expectations.
-/

open Real

namespace LotWaferAndSiteVariancesOf

/-- The variance of the lot mean plus one ninth of the variance of the wafer difference is vL + 7vW/9 + vE/2. This is the variance that the mean of the two-site wafer would have if lot mean and wafer difference were uncorrelated. -/
theorem two_site_wafer_variance_without_covariance (vL vW vE : ℝ) (hvL : 0 < vL) (hvW : 0 < vW) (hvE : 0 < vE) :
    vL + 5 * vW / 9 + vE / 3 + (2 * vW + 3 * vE / 2) / 9 = vL + 7 * vW / 9 + vE / 2 := by
  ring

/-- The variance of the lot mean plus four ninths of the variance of the wafer difference is vL + 13vW/9 + vE. This is the variance that the depth on the one-site wafer would have if lot mean and wafer difference were uncorrelated. -/
theorem one_site_wafer_variance_without_covariance (vL vW vE : ℝ) (hvL : 0 < vL) (hvW : 0 < vW) (hvE : 0 < vE) :
    vL + 5 * vW / 9 + vE / 3 + 4 * (2 * vW + 3 * vE / 2) / 9 = vL + 13 * vW / 9 + vE := by
  ring

/-- The sum of the squares of the three depths in a lot splits into three times the squared lot mean, two thirds of the squared wafer difference and half the squared site difference. -/
theorem sum_of_squares_eq_lot_wafer_site_parts (y1 y2 y3 : ℝ) :
    y1 ^ 2 + y2 ^ 2 + y3 ^ 2 = 3 * ((y1 + y2 + y3) / 3) ^ 2 + 2 / 3 * ((y1 + y2) / 2 - y3) ^ 2 + (y1 - y2) ^ 2 / 2 := by
  ring

/-- One third of the expected mean square for lots, minus 5/12 of that for wafers, plus 1/12 of that for sites, equals the lot variance. -/
theorem lot_variance_from_expected_mean_squares (vL vW vE As Bs : ℝ) (hvL : 0 < vL) (hvW : 0 < vW) (hvE : 0 < vE)
    (eAs : As = vE + 5 * vW / 3 + 3 * vL) (eBs : Bs = vE + 4 * vW / 3) :
    As / 3 - 5 * Bs / 12 + vE / 12 = vL := by
  subst eBs eAs
  ring

/-- The n same-lot pairs with factor 1 − 1/n and the n(n − 1) different-lot pairs with factor −1/n give squares that add up to n − 1. The factors are the covariances between a lot mean, taken relative to the average of all lot means, and a wafer difference, in units of the covariance of lot mean and wafer difference within one lot. -/
theorem sum_of_squared_covariances_over_lot_pairs (n : ℝ) (hn : 0 < n) :
    n * (1 - 1 / n) ^ 2 + n * (n - 1) / n ^ 2 = n - 1 := by
  field_simp
  ring

/-- When the lot and site variances are zero, the term subtracted for the covariance of the lot and wafer mean squares is the fraction (n − 1)/(5(2n − 1)) of the variance that the lot variance estimate would have without this term. -/
theorem covariance_share_without_lot_and_site_variance (vW n : ℝ) (hvW : 0 < vW) (hn : 0 < n)
    (hne : 2 * (0 + 5 * vW / 3 + 3 * 0) ^ 2 / (9 * (n - 1)) + 25 * (0 + 4 * vW / 3) ^ 2 / (72 * n) + 0 ^ 2 / (72 * n) ≠ 0)
    (hne1 : 9 * (n - 1) ≠ 0) (hne2 : 5 * (2 * n - 1) ≠ 0) :
    10 * vW ^ 2 / (81 * n) / (2 * (0 + 5 * vW / 3 + 3 * 0) ^ 2 / (9 * (n - 1)) + 25 * (0 + 4 * vW / 3) ^ 2 / (72 * n) + 0 ^ 2 / (72 * n)) = (n - 1) / (5 * (2 * n - 1)) := by
  grind

end LotWaferAndSiteVariancesOf
